import Mathlib

/-!
# Onset of dynamic avalanche in a p-i-n rectifier

In a reverse-biased p-i-n rectifier with a lightly n-doped i layer, holes carry the whole current density Js at constant velocity vs. Their charge adds to that of the donors, of density Ns. The field falls linearly from its peak at the p junction to zero inside the i layer. Avalanche sets in when the peak field equals the critical field Es, the same at every current. ks is the permittivity and qs the elementary charge.

Two onset points, voltage U1 at current density I1 and U2 at I2, fix two parameters of the onset curve. Pf = U1·U2·(I2 − I1)/(U1 − U2) is the fitted value of ks·vs·Es²/2, the limit of voltage times current density at high current. Jf = Df/(U1 − U2), with Df = I2·U2 − I1·U1, is the fitted value of the current density qs·Ns·vs.
-/

open Real

namespace OnsetOfDynamicAvalancheInA

/-- The onset voltage ks·Es²/(2(qs·Ns + Js/vs)) equals ks·vs·Es²/2 divided by Js + qs·Ns·vs. As a function of the current density Js, this is a hyperbola shifted by qs·Ns·vs. -/
theorem onset_voltage_as_shifted_hyperbola (ks Es Ns Js vs qs : ℝ) (hks : 0 < ks) (hEs : 0 < Es) (hNs : 0 < Ns) (hJs : 0 < Js)
    (hvs : 0 < vs) (hqs : 0 < qs) :
    ks * Es ^ 2 / (2 * (qs * Ns + Js / vs)) = ks * vs * Es ^ 2 / 2 / (Js + qs * Ns * vs) := by
  field_simp
  ring

/-- The relative sensitivity of the fitted power-density limit to the first onset voltage, (U1/Pf)·∂Pf/∂U1 with U2, I1 and I2 held fixed, is −U2/(U1 − U2). -/
theorem relative_sensitivity_of_power_limit_to_first_voltage (U1 U2 I1 I2 Pf : ℝ) (hU1 : 0 < U1) (hU2 : 0 < U2) (hI1 : 0 < I1) (hI2 : 0 < I2)
    (hne : U1 - U2 ≠ 0) (hne1 : Pf ≠ 0) (ePf : Pf = U1 * U2 * (I2 - I1) / (U1 - U2)) :
    U1 * deriv (fun U1 ↦ U1 * U2 * (I2 - I1) / (U1 - U2)) U1 / Pf = (-U2) / (U1 - U2) := by
  subst ePf
  have hder : HasDerivAt (fun U1 ↦ U1 * U2 * (I2 - I1) / (U1 - U2)) _ U1 :=
    (((hasDerivAt_id' _).mul_const U2).mul_const (I2 - I1)).fun_div ((hasDerivAt_id' _).sub_const U2) hne
  rw [hder.deriv]
  grind

/-- The relative sensitivity of the fitted power-density limit to the second onset voltage, (U2/Pf)·∂Pf/∂U2 with U1, I1 and I2 held fixed, is U1/(U1 − U2). -/
theorem relative_sensitivity_of_power_limit_to_second_voltage (U1 U2 I1 I2 Pf : ℝ) (hU1 : 0 < U1) (hU2 : 0 < U2) (hI1 : 0 < I1) (hI2 : 0 < I2)
    (hne : U1 - U2 ≠ 0) (hne1 : Pf ≠ 0) (ePf : Pf = U1 * U2 * (I2 - I1) / (U1 - U2)) :
    U2 * deriv (fun U2 ↦ U1 * U2 * (I2 - I1) / (U1 - U2)) U2 / Pf = U1 / (U1 - U2) := by
  subst ePf
  have hder : HasDerivAt (fun U2 ↦ U1 * U2 * (I2 - I1) / (U1 - U2)) _ U2 :=
    (((hasDerivAt_id' _).const_mul U1).mul_const (I2 - I1)).fun_div ((hasDerivAt_id' _).const_sub U1) hne
  rw [hder.deriv]
  grind

/-- The relative sensitivity of the fitted current offset Jf to the first onset voltage, (U1/Jf)·∂Jf/∂U1 with U2, I1 and I2 held fixed, is −Pf/Df. -/
theorem relative_sensitivity_of_current_offset_to_first_voltage (U1 U2 I1 I2 Df Jf Pf : ℝ) (hU1 : 0 < U1) (hU2 : 0 < U2) (hI1 : 0 < I1) (hI2 : 0 < I2)
    (hne : U1 - U2 ≠ 0) (hne1 : Jf ≠ 0) (hne2 : Df ≠ 0) (eDf : Df = I2 * U2 - I1 * U1)
    (eJf : Jf = (I2 * U2 - I1 * U1) / (U1 - U2)) (ePf : Pf = U1 * U2 * (I2 - I1) / (U1 - U2)) :
    U1 * deriv (fun U1 ↦ (I2 * U2 - I1 * U1) / (U1 - U2)) U1 / Jf = (-Pf) / Df := by
  subst ePf eJf eDf
  have hder : HasDerivAt (fun U1 ↦ (I2 * U2 - I1 * U1) / (U1 - U2)) _ U1 :=
    (((hasDerivAt_id' _).const_mul I1).const_sub (I2 * U2)).fun_div ((hasDerivAt_id' _).sub_const U2) hne
  rw [hder.deriv]
  field_simp
  ring

/-- The relative sensitivity of the fitted current offset Jf to the second onset voltage, (U2/Jf)·∂Jf/∂U2 with U1, I1 and I2 held fixed, is Pf/Df. -/
theorem relative_sensitivity_of_current_offset_to_second_voltage (U1 U2 I1 I2 Df Jf Pf : ℝ) (hU1 : 0 < U1) (hU2 : 0 < U2) (hI1 : 0 < I1) (hI2 : 0 < I2)
    (hne : U1 - U2 ≠ 0) (hne1 : Jf ≠ 0) (hne2 : Df ≠ 0) (eDf : Df = I2 * U2 - I1 * U1)
    (eJf : Jf = (I2 * U2 - I1 * U1) / (U1 - U2)) (ePf : Pf = U1 * U2 * (I2 - I1) / (U1 - U2)) :
    U2 * deriv (fun U2 ↦ (I2 * U2 - I1 * U1) / (U1 - U2)) U2 / Jf = Pf / Df := by
  subst ePf eJf eDf
  have hder : HasDerivAt (fun U2 ↦ (I2 * U2 - I1 * U1) / (U1 - U2)) _ U2 :=
    (((hasDerivAt_id' _).const_mul I2).sub_const (I1 * U1)).fun_div ((hasDerivAt_id' _).const_sub U1) hne
  rw [hder.deriv]
  field_simp
  ring

end OnsetOfDynamicAvalancheInA
